import Mathlib

/-!
# Energy of a chiral domain wall in an in-plane field

A straight wall separates up and down domains in a perpendicularly magnetized film with interfacial Dzyaloshinskii–Moriya interaction (DMI). A field H_x is applied along the wall normal x. The polar profile is fixed, with width parameter Δ, and the in-plane angle φ, measured from x, is uniform. Energies are per wall area. In both theorems g = ΔK_D, where K_D m_x² is the magnetostatic energy density. Fields are divided by H_N = 4K_D/(πμ₀M_s), with M_s the saturation magnetization.

In wall_energy_complete_square, u = cos φ and y is the reduced sum of the applied field and the DMI field.

In opposite_walls_energy_difference, u = H_x/H_N and y = H₁/H_N, where H₁ is the magnitude of the DMI field, which is −H₁ for the up–down wall and +H₁ for the down–up wall (read along +x). Each wall has its lowest-energy φ, and u + y ≤ 1.
-/

open Real

namespace EnergyOfAChiralDomainWall

/-- The angle-dependent part of the wall energy, made up of the magnetostatic term and the term of the total field, equals a square in cos φ minus the reduced total field, plus a term independent of φ. -/
theorem wall_energy_complete_square (g u y : ℝ) (hg : 0 < g) (hu : 0 < u) (hy : 0 < y) :
    2 * g * u ^ 2 - 4 * g * y * u = 2 * g * (u - y) ^ 2 - 2 * g * y ^ 2 := by
  ring

/-- The energy of the up–down wall minus that of the down–up wall, written with the squares of their reduced total fields, equals 8g times the product of the reduced applied field and the reduced DMI field magnitude. -/
theorem opposite_walls_energy_difference (g u y : ℝ) (hg : 0 < g) (hu : 0 < u) (hy : 0 < y) :
    2 * g * ((u + y) ^ 2 - (u - y) ^ 2) = 8 * g * u * y := by
  ring

end EnergyOfAChiralDomainWall
